import Mathlib

/-!
# Steady etch rate and mixing ratio of an ammonia–peroxide etchant for GaAs

GaAs is etched in a mixture of hydrogen peroxide stock (volume fraction x) and ammonia stock (volume fraction 1 − x). In the model, a fraction θ of the surface sites is oxidized. Per site, oxidation proceeds at rate ax(1 − θ) and dissolution, which exposes a bare site below, at rate b(1 − x)θ. Temperature and composition are constant and transport is not limiting, so a and b are positive constants. The site balance is dθ/dt = ax(1 − θ) − b(1 − x)θ.

Here k = ax + b(1 − x) is the relaxation rate of the coverage, thsym = ax/k the steady coverage, and tht the coverage at time t from a bare surface. The steady etch rate in layers per unit time is r = abx(1 − x)/k. The fastest mixture has peroxide fraction xo = √b/(√a + √b) and rate rmax = ab/(√a + √b)².
-/

open Real

namespace SteadyEtchRateAndMixingRatio

/-- At the oxide coverage thsym = ax/k, the oxidation rate equals the dissolution rate. -/
theorem oxidation_balances_dissolution_at_steady_coverage (a b x k thsym : ℝ) (ha : 0 < a) (hb : 0 < b) (hx : 0 < x) (hne : k ≠ 0)
    (ek : k = a * x + b * (1 - x)) (ethsym : thsym = a * x / k) :
    a * x * (1 - thsym) = b * (1 - x) * thsym := by
  subst ethsym ek
  field_simp
  ring

/-- At the steady coverage, the dissolution rate per site, b(1 − x)·thsym, equals r = abx(1 − x)/k. -/
theorem steady_dissolution_rate_eq_etch_rate (a b x k r thsym : ℝ) (ha : 0 < a) (hb : 0 < b) (hx : 0 < x) (hne : k ≠ 0)
    (ek : k = a * x + b * (1 - x)) (er : r = a * b * x * (1 - x) / k)
    (ethsym : thsym = a * x / k) :
    b * (1 - x) * thsym = r := by
  subst ethsym er ek
  ring

/-- The steady time 1/r to remove one layer is the sum of the oxidation time 1/(ax) and the dissolution time 1/(b(1 − x)). -/
theorem layer_time_eq_oxidation_time_add_dissolution_time (a b x k r : ℝ) (ha : 0 < a) (hb : 0 < b) (hx : 0 < x) (hne : k ≠ 0) (hne1 : r ≠ 0)
    (hne2 : b * (1 - x) ≠ 0) (ek : k = a * x + b * (1 - x))
    (er : r = a * b * x * (1 - x) / k) :
    1 / r = 1 / (a * x) + 1 / (b * (1 - x)) := by
  subst er ek
  grind

/-- The peroxide fraction xo = √b/(√a + √b) satisfies a·xo² = b(1 − xo)², the condition for the time per layer to be stationary in x. -/
theorem optimal_fraction_satisfies_stationarity_condition (a b xo : ℝ) (ha : 0 < a) (hb : 0 < b) (exo : xo = √b / (√a + √b)) :
    a * xo ^ 2 = b * (1 - xo) ^ 2 := by
  subst exo
  grind

/-- At the peroxide fraction xo, the steady oxide coverage equals the volume fraction of ammonia stock, 1 − xo. -/
theorem steady_coverage_at_optimum_eq_ammonia_fraction (a b xo : ℝ) (ha : 0 < a) (hb : 0 < b) (hne : a * xo + b * (1 - xo) ≠ 0)
    (exo : xo = √b / (√a + √b)) :
    a * xo / (a * xo + b * (1 - xo)) = 1 - xo := by
  subst exo
  grind

/-- The ratio of rmax = ab/(√a + √b)² to the steady etch rate r at peroxide fraction x is k/((√a + √b)²·x(1 − x)). -/
theorem ratio_of_peak_rate_to_steady_rate (a b x k r rmax : ℝ) (ha : 0 < a) (hb : 0 < b) (hx : 0 < x) (hne : k ≠ 0) (hne1 : r ≠ 0)
    (hne2 : (√a + √b) ^ 2 * x * (1 - x) ≠ 0) (ek : k = a * x + b * (1 - x))
    (er : r = a * b * x * (1 - x) / k) (ermax : rmax = a * b / (√a + √b) ^ 2) :
    rmax / r = k / ((√a + √b) ^ 2 * x * (1 - x)) := by
  subst ermax er ek
  field_simp

/-- The coverage tht = thsym·(1 − exp(−kt)) satisfies the site balance for t > 0: its derivative with respect to t is the oxidation rate minus the dissolution rate. -/
theorem exponential_coverage_solves_site_balance (a b t x k thsym tht : ℝ) (ha : 0 < a) (hb : 0 < b) (ht : 0 < t) (hx : 0 < x)
    (hne : k ≠ 0) (hne1 : a * x + b * (1 - x) ≠ 0) (ek : k = a * x + b * (1 - x))
    (ethsym : thsym = a * x / k) (etht : tht = thsym * (1 - exp ((-k) * t))) :
    deriv (fun t ↦ a * x / (a * x + b * (1 - x)) * (1 - exp ((-(a * x + b * (1 - x))) * t))) t = a * x * (1 - tht) - b * (1 - x) * tht := by
  subst etht ethsym ek
  have hder : HasDerivAt (fun t ↦ a * x / (a * x + b * (1 - x)) * (1 - exp ((-(a * x + b * (1 - x))) * t))) _ t :=
    (((hasDerivAt_id' _).const_mul (-(a * x + b * (1 - x)))).exp.const_sub 1).const_mul (a * x / (a * x + b * (1 - x)))
  rw [hder.deriv]
  field_simp
  ring

end SteadyEtchRateAndMixingRatio
